import Mathlib

/-!
# Electron gas in the random-phase approximation: the Lindhard integrand and the cusp slope

Consider a homogeneous, nonrelativistic electron gas at zero temperature, with Fermi wave number kF and Fermi velocity vF. The random-phase approximation builds on the free density response at wave number q and imaginary frequency iξ. This is proportional to the Lindhard function f = (1/(4z)) ∫ (1 − (y − z)²) y/(y² + u²) dy, integrated from z − 1 to z + 1. Here z = q/(2kF), u = ξ/(q vF) and y = z + s, where s is the component of an occupied state's wave vector along q, divided by kF.

In the second theorem, r is the separation of two electrons and a is the Bohr radius. Kato's cusp condition is taken as given: to first order in r, the wave function averaged over directions is its contact value times 1 + r/(2a).
-/

open Real

namespace ElectronGasInTheRandomPhase

/-- For z > 0 and u > 0, the Lindhard integrand (1 − (y − z)²) y/(y² + u²) equals the polynomial 2z − y plus the remainder term [(1 − z² + u²) y − 2zu²]/(y² + u²). -/
theorem lindhard_integrand_polynomial_division (z u y : ℝ) (hz : 0 < z) (hu : 0 < u) (hne : y ^ 2 + u ^ 2 ≠ 0) :
    (1 - (y - z) ^ 2) * y / (y ^ 2 + u ^ 2) = 2 * z - y + ((1 - z ^ 2 + u ^ 2) * y - 2 * z * u ^ 2) / (y ^ 2 + u ^ 2) := by
  field_simp
  ring

/-- For a Bohr radius a > 0, the squared cusp factor (1 + r/(2a))² has derivative 1/a with respect to the electron separation r at r = 0. -/
theorem squared_cusp_factor_slope_at_contact_eq_inverse_bohr_radius (a : ℝ) (ha : 0 < a) :
    deriv (fun r ↦ (1 + r / (2 * a)) ^ 2) 0 = 1 / a := by
  have hder : HasDerivAt (fun r ↦ (1 + r / (2 * a)) ^ 2) _ 0 :=
    (((hasDerivAt_id' _).div_const (2 * a)).const_add 1).fun_pow 2
  rw [hder.deriv]
  ring

end ElectronGasInTheRandomPhase
